import Mathlib

/-!
# Spin Average and Direct Term in Electron–Electron Scattering

A nonrelativistic electron of kinetic energy w hits a free electron at rest, and the collision is treated in first Born approximation. The electrons are unpolarized: they meet as a singlet with weight 1/4 and amplitude f + g, or as a triplet with weight 3/4 and amplitude f − g. Here f and g are the magnitudes of the direct and the exchange Coulomb amplitude. The energy transferred is t, and b is the square of the elementary charge in Gaussian units. With θ the scattering angle in the centre-of-mass frame, t/w = sin²(θ/2). The direct amplitude is b/(2w·(t/w)), and the solid angle per unit of energy transfer is 4π/w. These relations are premises.
-/

open Real

namespace SpinAverageAndDirectTermIn

/-- The average of the singlet and triplet intensities with weights 1/4 and 3/4 equals the sum of the squared direct and exchange amplitudes minus their product. -/
theorem spin_average_eq_squares_sub_interference (f g : ℝ) (hf : 0 < f) (hg : 0 < g) :
    (f + g) ^ 2 / 4 + 3 * (f - g) ^ 2 / 4 = f ^ 2 + g ^ 2 - f * g := by
  ring

/-- The square of the direct Coulomb amplitude, multiplied by the solid angle per unit of energy transfer, equals πb²/(wt²). -/
theorem direct_cross_section_per_energy_transfer (t w b : ℝ) (ht : 0 < t) (hw : 0 < w) (hb : 0 < b) :
    (b / (2 * w * (t / w))) ^ 2 * 4 * π / w = π * b ^ 2 / (w * t ^ 2) := by
  field_simp
  ring

end SpinAverageAndDirectTermIn
